import Mathlib

/-!
# Graphene growth and hydrogen etching on copper: threshold methane pressure and driving force

Graphene on copper exchanges carbon with ideal gases through CH₄ ⇌ C(graphene) + 2 H₂. Pressures are relative to the standard pressure; q is the fixed hydrogen pressure, Ts the temperature, kk Boltzmann's constant. The standard decomposition enthalpy a and entropy b per carbon atom are assumed positive and temperature-independent. With Δg° = a − Ts·b, the decomposition constant is K = exp(−Δg°/(kk·Ts)).

At methane pressure p, the driving force (Gibbs energy decrease per carbon atom deposited) is kk·Ts·ln(K·p/q²). Etching requires p below the threshold q²/K. Mistakenly using the methanation constant exp(+Δg°/(kk·Ts)) in place of K gives a wrong threshold.

After methane shut-off, p is taken to be ps·exp(−ts/taus), with initial pressure ps, time since shut-off ts and residence time taus. In the time-dependent driving force, th stands for kk·Ts and Ks for K.
-/

open Real

namespace GrapheneGrowthAndHydrogenEtchingOn

/-- For the wrong threshold methane pressure, formed with the methanation constant in place of the decomposition constant, the derivative of its logarithm with respect to temperature at fixed hydrogen pressure is +a/(kk·Ts²). -/
theorem wrong_log_threshold_temperature_derivative (q a b kk Ts : ℝ) (hq : 0 < q) (ha : 0 < a) (hb : 0 < b) (hkk : 0 < kk) (hTs : 0 < Ts) :
    deriv (fun Ts ↦ log (q ^ 2 / exp ((a - Ts * b) / (kk * Ts)))) Ts = a / (kk * Ts ^ 2) := by
  have hder : HasDerivAt (fun Ts ↦ log (q ^ 2 / exp ((a - Ts * b) / (kk * Ts)))) _ Ts :=
    ((hasDerivAt_const _ (q ^ 2)).fun_div ((((hasDerivAt_id' _).mul_const b).const_sub a).fun_div ((hasDerivAt_id' _).const_mul kk) (by positivity)).exp (by positivity)).log (by positivity)
  rw [hder.deriv]
  field_simp
  ring

/-- For the correct threshold methane pressure q²/K, the derivative of its logarithm with respect to temperature at fixed hydrogen pressure is −a/(kk·Ts²). -/
theorem correct_log_threshold_temperature_derivative (q a b kk Ts : ℝ) (hq : 0 < q) (ha : 0 < a) (hb : 0 < b) (hkk : 0 < kk) (hTs : 0 < Ts) :
    deriv (fun Ts ↦ log (q ^ 2 / exp ((-(a - Ts * b)) / (kk * Ts)))) Ts = (-a) / (kk * Ts ^ 2) := by
  have hder : HasDerivAt (fun Ts ↦ log (q ^ 2 / exp ((-(a - Ts * b)) / (kk * Ts)))) _ Ts :=
    ((hasDerivAt_const _ (q ^ 2)).fun_div ((((hasDerivAt_id' _).mul_const b).const_sub a).fun_neg.fun_div ((hasDerivAt_id' _).const_mul kk) (by positivity)).exp (by positivity)).log (by positivity)
  rw [hder.deriv]
  field_simp
  ring

/-- While the methane pressure decays exponentially at fixed temperature and hydrogen pressure, the driving force falls in time with the constant slope −th/taus. -/
theorem driving_force_time_derivative_after_shutoff (th q Ks ps ts taus : ℝ) (hth : 0 < th) (hq : 0 < q) (hKs : 0 < Ks) (hps : 0 < ps)
    (hts : 0 < ts) (htaus : 0 < taus) :
    deriv (fun ts ↦ th * log (Ks * ps * exp ((-ts) / taus) / q ^ 2)) ts = (-th) / taus := by
  have hder : HasDerivAt (fun ts ↦ th * log (Ks * ps * exp ((-ts) / taus) / q ^ 2)) _ ts :=
    (((((hasDerivAt_id' _).fun_neg.div_const taus).exp.const_mul (Ks * ps)).div_const (q ^ 2)).log (by positivity)).const_mul th
  rw [hder.deriv]
  field_simp

end GrapheneGrowthAndHydrogenEtchingOn
